import Mathlib

/-!
# Particle concentration in a ventilated gowning room

A gowning room holds airborne particles of one size class, and the people inside emit more. The room air is well mixed and has the constant volume v. Air enters and leaves at the same constant volume flow q, and the entering air has the constant particle concentration cin. The people together emit s particles per unit time, also constant. Particles deposit on surfaces at the rate d·v times the concentration, where d is the constant deposition coefficient, and stay there. No other process adds or removes particles.

The time is t, and cinit is the concentration at t = 0. The removal rate is kk = q/v + d, the steady concentration is ss = (q·cin + s)/(kk·v), and Cx = ss + (cinit − ss)·exp(−kk·t) is the concentration at time t.
-/

open Real

namespace ParticleConcentrationInAVentilatedGowning

/-- At any time t > 0, the volume times the time derivative of the concentration Cx equals the particle supply from entering air and people minus the losses through leaving air and deposition. -/
theorem concentration_satisfies_particle_balance (v q d cin s cinit t kk ss Cx : ℝ) (hv : 0 < v) (hq : 0 < q) (hd : 0 < d)
    (hcin : 0 < cin) (hs : 0 < s) (hcinit : 0 < cinit) (ht : 0 < t) (ekk : kk = q / v + d)
    (ess : ss = (q * cin + s) / (kk * v)) (eCx : Cx = ss + (cinit - ss) * exp ((-kk) * t)) :
    v * deriv (fun t ↦ (q * cin + s) / ((q / v + d) * v) + (cinit - (q * cin + s) / ((q / v + d) * v)) * exp ((-(q / v + d)) * t)) t = q * cin + s - q * Cx - d * v * Cx := by
  subst eCx ess ekk
  have hder : HasDerivAt (fun t ↦ (q * cin + s) / ((q / v + d) * v) + (cinit - (q * cin + s) / ((q / v + d) * v)) * exp ((-(q / v + d)) * t)) _ t :=
    (((hasDerivAt_id' _).const_mul (-(q / v + d))).exp.const_mul (cinit - (q * cin + s) / ((q / v + d) * v))).const_add ((q * cin + s) / ((q / v + d) * v))
  rw [hder.deriv]
  field_simp
  ring

/-- At time zero, the formula for the concentration gives the initial concentration cinit. -/
theorem concentration_at_time_zero (v q d cin s cinit : ℝ) (hv : 0 < v) (hq : 0 < q) (hd : 0 < d) (hcin : 0 < cin)
    (hs : 0 < s) (hcinit : 0 < cinit) :
    (q * cin + s) / ((q / v + d) * v) + (cinit - (q * cin + s) / ((q / v + d) * v)) * exp ((-(q / v + d)) * 0) = cinit := by
  norm_num

end ParticleConcentrationInAVentilatedGowning
